import Mathlib

/-!
# Field holding a domain wall at a soft-hard magnetic interface

A static domain wall crosses a flat interface between a soft and a hard magnetic phase. The easy axis and the magnetisation lie in the interface plane, and the internal field H points along the easy axis. The magnetisation is along the field far inside the soft phase and opposite to it far inside the hard phase. The interface has no anisotropy of its own. The angle θ between magnetisation and field is continuous there, and so is A·dθ/dz, with A the exchange stiffness and z the interface normal.

t is the value of θ at the interface. The ratios soft to hard are a for the exchange stiffness, k for the uniaxial anisotropy constant and m for the saturation magnetisation. hs is the reduced field H/H_K, where H_K = 2K_h/(μ₀M_h) is the anisotropy field of the hard phase, with anisotropy constant K_h and magnetisation M_h.
-/

open Real

namespace FieldHoldingADomainWallAt

/-- The reduced field hs = (1 − a k) sin²t / (2(1 + cos t + a m (1 − cos t))) satisfies the matching condition at the interface, that is, the equality of (A·dθ/dz)² on the soft and the hard side, written in reduced form. -/
theorem holding_field_satisfies_interface_matching (t a k m hs : ℝ) (ht : 0 < t) (ha : 0 < a) (hk : 0 < k) (hm : 0 < m)
    (hne : 2 * (1 + cos t + a * m * (1 - cos t)) ≠ 0)
    (ehs : hs = (1 - a * k) * (sin t) ^ 2 / (2 * (1 + cos t + a * m * (1 - cos t)))) :
    a * (k * (sin t) ^ 2 + 2 * m * hs * (1 - cos t)) = (sin t) ^ 2 - 2 * hs * (1 + cos t) := by
  subst ehs
  grind

/-- For equal exchange stiffness and equal magnetisation in both phases (a = m = 1), the formula for the reduced field that holds the wall at interface angle t becomes (1 − k) sin²t / 4. -/
theorem holding_field_for_equal_stiffness_and_magnetisation (t k : ℝ) (ht : 0 < t) (hk : 0 < k) (hne : 2 * (1 + cos t + 1 * 1 * (1 - cos t)) ≠ 0) :
    (1 - 1 * k) * (sin t) ^ 2 / (2 * (1 + cos t + 1 * 1 * (1 - cos t))) = (1 - k) * (sin t) ^ 2 / 4 := by
  ring

end FieldHoldingADomainWallAt
